import Mathlib

/-!
# Absorption of an optical phonon by free carriers

Free carriers occupy an isotropic, spin-degenerate parabolic band of mass m in three dimensions. At zero temperature the states are filled up to the Fermi wavevector kF. A carrier absorbs an optical phonon with wavevector of length q and angular frequency w, and moves from a filled to a free state. Energy and wavevector are conserved, without addition of a reciprocal lattice vector. hb is the reduced Planck constant, and Q = √(2·m·w/hb) is the wavevector of a carrier whose kinetic energy equals the phonon energy. kp is the component of the carrier's initial wavevector along the phonon wavevector, and t is the length of its perpendicular component. The transition density counts the possible transitions per volume and energy.
-/

open Real

namespace AbsorptionOfAnOpticalPhononBy

/-- For kp = (Q² − q²)/(2q), the square of the carrier's wavevector component along the phonon wavevector after absorption, kp² + Q², equals (Q² + q²)²/(4q²). -/
theorem final_parallel_component_sq (q Q kp : ℝ) (hq : 0 < q) (hQ : 0 < Q) (ekp : kp = (Q ^ 2 - q ^ 2) / (2 * q)) :
    kp ^ 2 + Q ^ 2 = (Q ^ 2 + q ^ 2) ^ 2 / (4 * q ^ 2) := by
  subst ekp
  field_simp
  ring

/-- The lower edge of the range of q in which absorption is possible, √(kF² + Q²) − kF, has the derivative kF/√(kF² + Q²) − 1 with respect to kF at fixed Q. -/
theorem deriv_lower_edge_wrt_fermi_wavevector (Q kF : ℝ) (hQ : 0 < Q) (hkF : 0 < kF) :
    deriv (fun kF ↦ √(kF ^ 2 + Q ^ 2) - kF) kF = kF / √(kF ^ 2 + Q ^ 2) - 1 := by
  have hder : HasDerivAt (fun kF ↦ √(kF ^ 2 + Q ^ 2) - kF) _ kF :=
    ((((hasDerivAt_id' _).fun_pow 2).add_const (Q ^ 2)).sqrt (by positivity)).fun_sub (hasDerivAt_id' _)
  rw [hder.deriv]
  ring

/-- In the inner range of q, where q² + Q² ≤ 2·q·kF, the transition density is m·Q²/(4π²·hb²·q). With Q² = 2·m·w/hb inserted, this expression equals m²·w/(2π²·hb³·q). -/
theorem inner_range_transition_density_in_terms_of_frequency (q m w hb : ℝ) (hq : 0 < q) (hm : 0 < m) (hw : 0 < w) (hhb : 0 < hb) :
    m * (2 * m * w / hb) / (4 * π ^ 2 * hb ^ 2 * q) = m ^ 2 * w / (2 * π ^ 2 * hb ^ 3 * q) := by
  ring

/-- For q < 2·kF, the integral of phonon energy times transition density over the phonon energy is the prefactor hb²/(16π²·m·q) times 8·kF³·q³/3. This product equals the carrier density kF³/(3π²) times hb²·q²/(2m). -/
theorem sum_rule_prefactor_times_integral_value (q kF m hb : ℝ) (hq : 0 < q) (hkF : 0 < kF) (hm : 0 < m) (hhb : 0 < hb) :
    hb ^ 2 / (16 * π ^ 2 * m * q) * 8 * kF ^ 3 * q ^ 3 / 3 = kF ^ 3 / (3 * π ^ 2) * hb ^ 2 * q ^ 2 / (2 * m) := by
  field_simp
  ring

end AbsorptionOfAnOpticalPhononBy
